import Mathlib

/-!
# Gain and excess noise of a dynode chain

In an electron multiplier, one electron strikes the first dynode, and every electron leaving a dynode strikes the next. Each incident electron independently releases a Poisson number of secondaries, whose mean is the yield of the dynode.

For the chain of three dynodes, a, b and c are the yields of the first, second and third dynode, and s is the variable of the generating function ⟨s^N⟩, where N is the number of electrons leaving the third dynode and ⟨…⟩ is the mean over many cascades.

For the chain of four dynodes, three have the same yield a and one has the yield y. Fpos2 and Fpos3 are the excess noise factors ⟨N²⟩/⟨N⟩² with the dynode of yield y in second and in third position, where N is now the number of electrons leaving the fourth dynode.
-/

open Real

namespace GainAndExcessNoiseOfA

/-- For three dynodes in series, the derivative of the generating function of the output electron number with respect to s at s = 1, which is the mean gain, equals the product of the three yields. -/
theorem deriv_generating_function_three_dynodes (a b c : ℝ) (ha : 0 < a) (hb : 0 < b) (hc : 0 < c) :
    deriv (fun s ↦ exp (a * (exp (b * (exp (c * (s - 1)) - 1)) - 1))) 1 = a * b * c := by
  have hder : HasDerivAt (fun s ↦ exp (a * (exp (b * (exp (c * (s - 1)) - 1)) - 1))) _ 1 :=
    (((((((hasDerivAt_id' _).sub_const 1).const_mul c).exp.sub_const 1).const_mul b).exp.sub_const 1).const_mul a).exp
  rw [hder.deriv]
  simp
  ring

/-- In a chain of four dynodes, three of them with yield a, moving the dynode of yield y from second to third position changes the excess noise factor by (1/a²)(1 − a/y). -/
theorem excess_noise_change_second_to_third_position (a y Fpos2 Fpos3 : ℝ) (ha : 0 < a) (hy : 0 < y)
    (eFpos2 : Fpos2 = 1 + 1 / a + 1 / (a * y) + 1 / (a ^ 2 * y) + 1 / (a ^ 3 * y))
    (eFpos3 : Fpos3 = 1 + 1 / a + 1 / a ^ 2 + 1 / (a ^ 2 * y) + 1 / (a ^ 3 * y)) :
    Fpos3 - Fpos2 = 1 / a ^ 2 * (1 - a / y) := by
  subst eFpos3 eFpos2
  field_simp
  ring

end GainAndExcessNoiseOfA
